import Mathlib

/-!
# Entropy difference and latent heat of a type-I superconductor

A long type-I superconducting cylinder lies parallel to an applied field Hs, expels the flux, and turns normal reversibly at the critical field Hc. Energies and entropies are bulk values per volume. Ts is the temperature, Tk the critical temperature, tr = Ts/Tk, H0 the critical field at zero temperature, and mu the vacuum permeability μ₀.

The normal phase is modelled by the heat capacity ga·Ts + bb·Ts³ and the Gibbs energy −ga·Ts²/2 − bb·Ts⁴/12. The superconducting Gibbs energy equals this minus the condensation energy mu·Hc²/2, plus mu·Hs²/2. The entropy difference dsp (normal minus superconducting) is taken as −d(mu·Hc²/2)/dTs. The latent heat absorbed on turning normal is Lp = Ts·dsp.

The magnetization theorem uses Hc = H0·(1 − a·tr² − (1 − a)·tr⁴) with a shape parameter a. The others assume the parabolic critical curve Hc = H0·(1 − tr²).
-/

open Real

namespace EntropyDifferenceAndLatentHeatOf

/-- The magnetization of the superconducting phase, −1/mu times the derivative of its Gibbs energy with respect to the applied field Hs at fixed temperature, equals −Hs. -/
theorem superconducting_magnetization_eq_neg_field (Ts Hs H0 Tk mu ga bb a : ℝ) (hTs : 0 < Ts) (hHs : 0 < Hs) (hH0 : 0 < H0) (hTk : 0 < Tk)
    (hmu : 0 < mu) (hga : 0 < ga) (hbb : 0 < bb) (ha : 0 < a) :
    (-deriv (fun Hs ↦ (-ga) * Ts ^ 2 / 2 - bb * Ts ^ 4 / 12 - mu * (H0 * (1 - a * (Ts / Tk) ^ 2 - (1 - a) * (Ts / Tk) ^ 4)) ^ 2 / 2 + mu * Hs ^ 2 / 2) Hs) / mu = -Hs := by
  have hder : HasDerivAt (fun Hs ↦ (-ga) * Ts ^ 2 / 2 - bb * Ts ^ 4 / 12 - mu * (H0 * (1 - a * (Ts / Tk) ^ 2 - (1 - a) * (Ts / Tk) ^ 4)) ^ 2 / 2 + mu * Hs ^ 2 / 2) _ Hs :=
    ((((hasDerivAt_id' _).fun_pow 2).const_mul mu).div_const 2).const_add ((-ga) * Ts ^ 2 / 2 - bb * Ts ^ 4 / 12 - mu * (H0 * (1 - a * (Ts / Tk) ^ 2 - (1 - a) * (Ts / Tk) ^ 4)) ^ 2 / 2)
  rw [hder.deriv]
  field_simp
  ring

/-- On the parabolic critical curve, the entropy difference between the normal and superconducting phases is 2·mu·H0²·tr·(1 − tr²)/Tk. -/
theorem entropy_difference_on_parabolic_curve (Ts H0 Tk mu dsp tr : ℝ) (hTs : 0 < Ts) (hH0 : 0 < H0) (hTk : 0 < Tk) (hmu : 0 < mu)
    (edsp : dsp = -deriv (fun Ts ↦ mu * (H0 * (1 - (Ts / Tk) ^ 2)) ^ 2 / 2) Ts)
    (etr : tr = Ts / Tk) :
    dsp = 2 * mu * H0 ^ 2 * tr * (1 - tr ^ 2) / Tk := by
  subst etr edsp
  have hder : HasDerivAt (fun Ts ↦ mu * (H0 * (1 - (Ts / Tk) ^ 2)) ^ 2 / 2) _ Ts :=
    (((((((hasDerivAt_id' _).div_const Tk).fun_pow 2).const_sub 1).const_mul H0).fun_pow 2).const_mul mu).div_const 2
  rw [hder.deriv]
  ring

/-- On the parabolic critical curve, the latent heat is 2·mu·H0²·tr²·(1 − tr²). -/
theorem latent_heat_on_parabolic_curve (Ts H0 Tk mu dsp Lp tr : ℝ) (hTs : 0 < Ts) (hH0 : 0 < H0) (hTk : 0 < Tk) (hmu : 0 < mu)
    (edsp : dsp = -deriv (fun Ts ↦ mu * (H0 * (1 - (Ts / Tk) ^ 2)) ^ 2 / 2) Ts)
    (eLp : Lp = Ts * dsp) (etr : tr = Ts / Tk) :
    Lp = 2 * mu * H0 ^ 2 * tr ^ 2 * (1 - tr ^ 2) := by
  subst etr eLp edsp
  have hder : HasDerivAt (fun Ts ↦ mu * (H0 * (1 - (Ts / Tk) ^ 2)) ^ 2 / 2) _ Ts :=
    (((((((hasDerivAt_id' _).div_const Tk).fun_pow 2).const_sub 1).const_mul H0).fun_pow 2).const_mul mu).div_const 2
  rw [hder.deriv]
  ring

/-- On the parabolic critical curve, the latent heat can be written as (mu·H0²/2)·[1 − (2·tr² − 1)²]. -/
theorem latent_heat_as_completed_square (Ts H0 Tk mu dsp Lp tr : ℝ) (hTs : 0 < Ts) (hH0 : 0 < H0) (hTk : 0 < Tk) (hmu : 0 < mu)
    (edsp : dsp = -deriv (fun Ts ↦ mu * (H0 * (1 - (Ts / Tk) ^ 2)) ^ 2 / 2) Ts)
    (eLp : Lp = Ts * dsp) (etr : tr = Ts / Tk) :
    Lp = mu * H0 ^ 2 * (1 - (2 * tr ^ 2 - 1) ^ 2) / 2 := by
  subst etr eLp edsp
  have hder : HasDerivAt (fun Ts ↦ mu * (H0 * (1 - (Ts / Tk) ^ 2)) ^ 2 / 2) _ Ts :=
    (((((((hasDerivAt_id' _).div_const Tk).fun_pow 2).const_sub 1).const_mul H0).fun_pow 2).const_mul mu).div_const 2
  rw [hder.deriv]
  ring

/-- At the temperature Tk/√2, the parabolic critical field is H0/2, half its value at zero temperature. -/
theorem critical_field_is_half_at_tc_div_sqrt_two (H0 Tk : ℝ) (hH0 : 0 < H0) (hTk : 0 < Tk) :
    H0 * (1 - (Tk / √2 / Tk) ^ 2) = H0 / 2 := by
  field_simp
  rw [Real.sq_sqrt (by positivity)]
  ring

/-- At the temperature Tk/√2 on the parabolic critical curve, the latent heat equals mu·H0²/2, the condensation energy at zero temperature. -/
theorem latent_heat_at_tc_div_sqrt_two (H0 Tk mu : ℝ) (hH0 : 0 < H0) (hTk : 0 < Tk) (hmu : 0 < mu) :
    Tk / √2 * (-deriv (fun Ts ↦ mu * (H0 * (1 - (Ts / Tk) ^ 2)) ^ 2 / 2) (Tk / √2)) = mu * H0 ^ 2 / 2 := by
  have hder : HasDerivAt (fun Ts ↦ mu * (H0 * (1 - (Ts / Tk) ^ 2)) ^ 2 / 2) _ (Tk / √2) :=
    (((((((hasDerivAt_id' _).div_const Tk).fun_pow 2).const_sub 1).const_mul H0).fun_pow 2).const_mul mu).div_const 2
  rw [hder.deriv]
  grind

/-- At the temperature Tk/√3 on the parabolic critical curve, the entropy difference between the normal and superconducting phases equals 4·mu·H0²/(3·√3·Tk). -/
theorem entropy_difference_at_tc_div_sqrt_three (H0 Tk mu : ℝ) (hH0 : 0 < H0) (hTk : 0 < Tk) (hmu : 0 < mu) :
    -deriv (fun Ts ↦ mu * (H0 * (1 - (Ts / Tk) ^ 2)) ^ 2 / 2) (Tk / √3) = 4 * mu * H0 ^ 2 / (3 * √3 * Tk) := by
  have hder : HasDerivAt (fun Ts ↦ mu * (H0 * (1 - (Ts / Tk) ^ 2)) ^ 2 / 2) _ (Tk / √3) :=
    (((((((hasDerivAt_id' _).div_const Tk).fun_pow 2).const_sub 1).const_mul H0).fun_pow 2).const_mul mu).div_const 2
  rw [hder.deriv]
  grind

end EntropyDifferenceAndLatentHeatOf
